import Mathlib

/-!
# Second-order Stark shifts and level repulsion in a polar rigid rotor

A rigid linear rotor with rotational constant B and permanent dipole d, without spin or polarizability, lies in a static uniform field F. The perturbation is V = −dF cos θ, with θ the angle between dipole and field. The symbol n is the rotational quantum number J, treated as a real number; denominators are assumed nonzero.

The premises are as follows. For M = 0, the unperturbed levels are B n(n+1), and V couples only neighbours, with matrix element −dF (n+1)/√((2n+1)(2n+3)) between n and n+1. In perturbation theory, a pair's first-order mixing amplitude has magnitude |matrix element|/gap. Its second-order repulsion sₙ = (matrix element)²/gap lowers the lower level and raises the upper one, with s₋₁ = 0.

The theorems are algebraic steps, with matrix elements in units of dF, gaps in B, mixing amplitudes in dF/B, and shifts in ε = (dF)²/B.
-/

open Real

namespace SecondOrderStarkShiftsAndLevel

/-- The squared matrix element between levels n and n+1, divided by their gap (n+1)(n+2) − n(n+1), gives the repulsion sₙ = (n+1)/(2(2n+1)(2n+3)) in units of ε. -/
theorem repulsion_of_adjacent_levels (n : ℝ) (hne : (n + 1) * (n + 2) - n * (n + 1) ≠ 0)
    (hne1 : (2 * n + 1) * (2 * n + 3) ≠ 0) (hne2 : 2 * (2 * n + 1) * (2 * n + 3) ≠ 0) :
    (n + 1) ^ 2 / ((2 * n + 1) * (2 * n + 3)) / ((n + 1) * (n + 2) - n * (n + 1)) = (n + 1) / (2 * (2 * n + 1) * (2 * n + 3)) := by
  field_simp
  ring

/-- The upward push sₙ₋₁ on level n from its lower neighbour, minus the downward push sₙ from its upper neighbour, equals 1/(2(2n−1)(2n+3)) in units of ε. -/
theorem second_order_shift_from_both_neighbours (n : ℝ) (hne : 2 * (2 * n - 1) * (2 * n + 1) ≠ 0)
    (hne1 : 2 * (2 * n + 1) * (2 * n + 3) ≠ 0) (hne2 : 2 * (2 * n - 1) * (2 * n + 3) ≠ 0) :
    n / (2 * (2 * n - 1) * (2 * n + 1)) - (n + 1) / (2 * (2 * n + 1) * (2 * n + 3)) = 1 / (2 * (2 * n - 1) * (2 * n + 3)) := by
  grind

/-- The magnitude of the matrix element between levels n and n+1, divided by their gap, equals 1/(2√((2n+1)(2n+3))) in units of dF/B. -/
theorem mixing_amplitude_magnitude_of_adjacent_levels (n : ℝ) (hne : (n + 1) * (n + 2) - n * (n + 1) ≠ 0)
    (hne1 : √((2 * n + 1) * (2 * n + 3)) ≠ 0) (hne2 : 2 * √((2 * n + 1) * (2 * n + 3)) ≠ 0) :
    (n + 1) / √((2 * n + 1) * (2 * n + 3)) / ((n + 1) * (n + 2) - n * (n + 1)) = 1 / (2 * √((2 * n + 1) * (2 * n + 3))) := by
  grind

end SecondOrderStarkShiftsAndLevel
